import Mathlib

/-!
# Slip ratio and kinetic energy flux in separated vapour–liquid flow

Vapour and liquid flow steadily and separately through a channel. The flow is one-dimensional, with a uniform velocity within each phase and no entrained liquid. The void fraction a is the vapour's share of the channel cross-section, and the quality x is the vapour's share of the mass flow. G is the total mass flux, that is, the mass flow per unit of channel cross-section. The vapour has density rv and velocity uv, the liquid density rl and velocity ul. Each phase carries its share of the mass flux, so x·G = rv·a·uv and (1 − x)·G = rl·(1 − a)·ul. The symbol flux stands for the kinetic energy flux of both phases together per unit of channel cross-section, written in terms of x, a, G and the densities.
-/

open Real

namespace SlipRatioAndKineticEnergyFlux

/-- With the phase velocities given by the mass balance, the slip ratio uv/ul equals x/(1 − x) · rl/rv · (1 − a)/a. -/
theorem slip_ratio_from_mass_balance (x a rl rv G ul uv : ℝ) (hx : 0 < x) (ha : 0 < a) (hrl : 0 < rl) (hrv : 0 < rv)
    (hG : 0 < G) (hne : rl * (1 - a) ≠ 0) (hne1 : ul ≠ 0) (hne2 : 1 - x ≠ 0)
    (eul : ul = (1 - x) * G / (rl * (1 - a))) (euv : uv = x * G / (rv * a)) :
    uv / ul = x / (1 - x) * rl / rv * (1 - a) / a := by
  subst euv eul
  field_simp

/-- With the phase velocities given by the mass balance, the kinetic energy fluxes of vapour and liquid, rv·a·uv³/2 and rl·(1 − a)·ul³/2, add up to G³/2 · (x³/(rv²·a²) + (1 − x)³/(rl²·(1 − a)²)). -/
theorem kinetic_energy_flux_in_terms_of_void_fraction (x a rl rv G flux ul uv : ℝ) (hx : 0 < x) (ha : 0 < a) (hrl : 0 < rl) (hrv : 0 < rv)
    (hG : 0 < G) (hne : rl ^ 2 * (1 - a) ^ 2 ≠ 0) (hne1 : rl * (1 - a) ≠ 0)
    (eflux : flux = G ^ 3 / 2 * (x ^ 3 / (rv ^ 2 * a ^ 2) + (1 - x) ^ 3 / (rl ^ 2 * (1 - a) ^ 2)))
    (eul : ul = (1 - x) * G / (rl * (1 - a))) (euv : uv = x * G / (rv * a)) :
    rv * a * uv ^ 3 / 2 + rl * (1 - a) * ul ^ 3 / 2 = flux := by
  subst euv eul eflux
  field_simp

end SlipRatioAndKineticEnergyFlux
